import Mathlib

/-!
# Ideal fermions in a harmonic trap: low-temperature chemical potential and entropy

Consider N identical, non-interacting fermions in one internal state, in equilibrium at temperature T in a three-dimensional harmonic trap. The chemical potential μ and Fermi energy E_F are measured from the potential minimum; k is Boltzmann's constant.

With sums over levels replaced by integrals, the entropy obeys S/(Nk) = 4f₄/f₃ − y, where y = μ/(kT) and f_ν = −Li_ν(−eʸ), with Li the polylogarithm. At low temperature, dropping exponentially small terms gives f₃ = y³/6 + π²y/6 and f₄ = y⁴/24 + π²y²/12 + 7π⁴/360. The particle-number condition then reads u³ + au = 1, with u = μ/E_F and a = π²(kT/E_F)².

A one-particle state of energy ε has x = (ε − μ)/(kT), mean occupation 1/(eˣ + 1), and entropy kσ(x), where σ(x) = ln(1 + e⁻ˣ) + x/(eˣ + 1). These physical relations are premises; the theorems check algebra and calculus steps.
-/

open Real

namespace IdealFermionsInAHarmonicTrap

/-- Inserting μ/E_F = 1 − a/3 into the left side of the low-temperature particle-number condition u³ + au = 1 gives exactly 1 − a³/27, so this value satisfies the condition through order a². -/
theorem chemical_potential_ansatz_leaves_cubic_residual (a : ℝ) (ha : 0 < a) :
    (1 - a / 3) ^ 3 + a * (1 - a / 3) = 1 - a ^ 3 / 27 := by
  ring

/-- For y = μ/(kT) > 0, with f₃ and f₄ replaced by their low-temperature polynomials, the expression 4f₄/f₃ − y for S/(Nk) equals (π²y² + 7π⁴/15)/(y³ + π²y). -/
theorem low_temperature_entropy_per_particle_as_rational_function (y : ℝ) (hy : 0 < y) :
    4 * (y ^ 4 / 24 + π ^ 2 * y ^ 2 / 12 + 7 * π ^ 4 / 360) / (y ^ 3 / 6 + π ^ 2 * y / 6) - y = (π ^ 2 * y ^ 2 + 7 * π ^ 4 / 15) / (y ^ 3 + π ^ 2 * y) := by
  field_simp
  ring

/-- The entropy σ(x) of a one-particle state, in units of k, has the derivative dσ/dx = −x·eˣ/(eˣ + 1)² with respect to x = (ε − μ)/(kT). -/
theorem derivative_of_single_state_entropy (x : ℝ) :
    deriv (fun x ↦ log (1 + exp (-x)) + x / (exp x + 1)) x = (-x) * exp x / (exp x + 1) ^ 2 := by
  have hder : HasDerivAt (fun x ↦ log (1 + exp (-x)) + x / (exp x + 1)) _ x :=
    (((hasDerivAt_id' _).fun_neg.exp.const_add 1).log (by positivity)).fun_add ((hasDerivAt_id' _).fun_div ((hasDerivAt_id' _).exp.add_const 1) (by positivity))
  rw [hder.deriv]
  simp only [Real.exp_add, Real.exp_sub, Real.exp_neg]
  field_simp
  ring

end IdealFermionsInAHarmonicTrap
